import Mathlib

/-!
# One-port reflectometer error model: linear calibration equation and correction formula

A linear, noise-free one-port reflectometer measures a device, such as a MOS varactor, connected at its reference plane. Three error terms turn the true reflection coefficient G1 (Γ) at that plane into the reading m1 (Γₘ):

m1 = pa + pt·G1/(1 − pb·G1).

Here pa is the directivity e₀₀, pb is the source match e₁₁, and pt is the reflection tracking t = e₁₀e₀₁. Both theorems take this error model as a premise, with 1 − pb·G1 ≠ 0. Physically these quantities are complex; in the theorems all five are real numbers, and pa, pb, pt and G1 are positive.
-/

open Real

namespace OnePortReflectometerErrorModelLinear

/-- For real, positive error terms and reflection coefficient, the reading satisfies e₀₀ + Γ·Γₘ·e₁₁ − Γ·Δ = Γₘ, where Δ = e₀₀e₁₁ − t. This equation is linear in e₀₀, e₁₁ and Δ. -/
theorem reading_satisfies_linear_calibration_equation (pa pb pt G1 m1 : ℝ) (hpa : 0 < pa) (hpb : 0 < pb) (hpt : 0 < pt) (hG1 : 0 < G1)
    (hne : 1 - pb * G1 ≠ 0) (em1 : m1 = pa + pt * G1 / (1 - pb * G1)) :
    pa + G1 * m1 * pb - G1 * (pa * pb - pt) = m1 := by
  subst em1
  grind

/-- For real, positive error terms and reflection coefficient, the corrected reading (Γₘ − e₀₀)/(t + e₁₁(Γₘ − e₀₀)) equals the true reflection coefficient Γ, provided its denominator is nonzero. -/
theorem correction_formula_recovers_true_reflection (pa pb pt G1 m1 : ℝ) (hpa : 0 < pa) (hpb : 0 < pb) (hpt : 0 < pt) (hG1 : 0 < G1)
    (hne : 1 - pb * G1 ≠ 0) (hne1 : pt + pb * (m1 - pa) ≠ 0)
    (em1 : m1 = pa + pt * G1 / (1 - pb * G1)) :
    (m1 - pa) / (pt + pb * (m1 - pa)) = G1 := by
  subst em1
  grind

end OnePortReflectometerErrorModelLinear
